import Mathlib

/-!
# First-order amplitudes of a phase grating with tilted groove floors

A reflection grating with lands and grooves of equal width is read at normal incidence with vacuum wavelength λ in a medium of index n. The groove floors have mean depth d and are deeper at their +x edge by D. In the scalar thin-grating model, all points reflect with the same amplitude coefficient, and shadowing and repeated reflections are neglected.

The mean groove phase is phi = 4πnd/λ, and the phase difference across a floor is Del = 4πnD/λ. Divided by the incident amplitude and the reflection coefficient, the amplitudes of the orders +1 and −1 are c₊ = (gp·exp(i·phi) − 1)/π and c₋ = (gm·exp(i·phi) − 1)/π, where gp and gm are real factors that contain the tilt. The symbols bot and top denote the real and imaginary parts of π²(π² − Del²)·c₊*·c₋, where * marks the complex conjugate.
-/

open Real

namespace FirstOrderAmplitudesOfAPhase

/-- The real part of π²·c₊*·c₋, written with the tilt factors gp and gm, becomes the closed expression bot in Del and phi when multiplied by π² − Del². -/
theorem real_part_of_first_order_amplitude_product (Del phi bot gm gp : ℝ) (hDel : 0 < Del) (hphi : 0 < phi) (hne : π - Del ≠ 0)
    (ebot : bot = π ^ 2 - Del ^ 2 + π ^ 2 * (cos (Del / 2)) ^ 2 - 2 * π ^ 2 * cos (Del / 2) * cos phi)
    (egm : gm = π * cos (Del / 2) / (π + Del)) (egp : gp = π * cos (Del / 2) / (π - Del)) :
    (1 + gp * gm - (gp + gm) * cos phi) * (π ^ 2 - Del ^ 2) = bot := by
  subst egp egm ebot
  field_simp
  ring

/-- The imaginary part of π²·c₊*·c₋, which is (gp − gm)·sin(phi), becomes top = 2π·Del·cos(Del/2)·sin(phi) when multiplied by π² − Del². -/
theorem imaginary_part_of_first_order_amplitude_product (Del phi gm gp top : ℝ) (hDel : 0 < Del) (hphi : 0 < phi) (hne : π - Del ≠ 0)
    (egm : gm = π * cos (Del / 2) / (π + Del)) (egp : gp = π * cos (Del / 2) / (π - Del))
    (etop : top = 2 * π * Del * cos (Del / 2) * sin phi) :
    (gp - gm) * sin phi * (π ^ 2 - Del ^ 2) = top := by
  subst etop egp egm
  field_simp
  ring

end FirstOrderAmplitudesOfAPhase
